import Mathlib

/-!
# Excess enthalpy, excess entropy and demixing threshold of a regular-type solution

A binary liquid at fixed pressure, with mole fraction x of one component, has the molar excess Gibbs energy L(T)·x(1−x), where T is the absolute temperature. Its excess enthalpy is (L − T·dL/dT)·x(1−x) and its excess entropy is −(dL/dT)·x(1−x). Two forms of L are considered.

In the exponential form, L = hh·exp(−T/tau). Here Lk is the value of L at T, hh > 0 is the prefactor (a molar energy) and tau is the decay temperature.

In the linear form, L = Ω(1 − T/tau) with Ω negative. Here t = T/tau and w = −Ω/(2R·tau), with R the gas constant. The liquid has a miscibility gap when Λ = L/(2RT) exceeds 1.
-/

open Real

namespace ExcessEnthalpyExcessEntropyAndDemixing

/-- For the exponential form, the coefficient of x(1−x) in the excess enthalpy is hh·(1 + T/tau)·exp(−T/tau). -/
theorem excess_enthalpy_coefficient_of_exponential_form (T tau hh Lk : ℝ) (hT : 0 < T) (htau : 0 < tau) (hhh : 0 < hh)
    (eLk : Lk = hh * exp ((-T) / tau)) :
    Lk - T * deriv (fun T ↦ hh * exp ((-T) / tau)) T = hh * (1 + T / tau) * exp ((-T) / tau) := by
  subst eLk
  have hder : HasDerivAt (fun T ↦ hh * exp ((-T) / tau)) _ T :=
    ((hasDerivAt_id' _).fun_neg.div_const tau).exp.const_mul hh
  rw [hder.deriv]
  ring

/-- For the exponential form, the coefficient of x(1−x) in the excess entropy is (hh/tau)·exp(−T/tau). -/
theorem excess_entropy_coefficient_of_exponential_form (T tau hh : ℝ) (hT : 0 < T) (htau : 0 < tau) (hhh : 0 < hh) :
    -deriv (fun T ↦ hh * exp ((-T) / tau)) T = hh / tau * exp ((-T) / tau) := by
  have hder : HasDerivAt (fun T ↦ hh * exp ((-T) / tau)) _ T :=
    ((hasDerivAt_id' _).fun_neg.div_const tau).exp.const_mul hh
  rw [hder.deriv]
  ring

/-- For the linear form with negative Ω and w ≠ 1, Λ − 1 equals (w − 1)·(1 − t*/t), where t* = w/(w − 1). -/
theorem linear_form_distance_from_demixing_threshold (t w : ℝ) (ht : 0 < t) (hw : 0 < w) (hne : w - 1 ≠ 0) :
    (-w) * (1 - t) / t - 1 = (w - 1) * (1 - w / (w - 1) / t) := by
  field_simp
  ring

end ExcessEnthalpyExcessEntropyAndDemixing
